import Mathlib

/-!
# Phonon kernel, free energy and corrections to the BCS ratios in Eliashberg theory

An isotropic superconductor couples to one phonon frequency Ω through the Eliashberg kernel g(ω) = Ω²/(Ω² + ω²), with ħ = k_B = 1. In the kernel theorem, u = ωₙ/Ω and v = ωₘ/Ω are scaled Matsubara frequencies.

Near the transition temperature T_c, the free-energy density divided by the renormalised density of states N₀(1 + λ) is p·lg + Bq·p²/2. Here p stands for the squared gap Δ², lg = ln(T/T_c), and Bq is twice the coefficient of Δ⁴.

The fractional excess of the gap ratio 2Δ₀/T_c, or of the specific-heat jump ratio ΔC/(γT_c), over its BCS value is modelled as y = a·x²·ln(1/(b·x)), with x = T_c/Ω. In the theorem on this excess, xs is x, u is the prefactor a, and v is the constant b inside the logarithm.
-/

open Real

namespace PhononKernelFreeEnergyAndCorrections

/-- For v > 0, the odd part of the phonon kernel, [g(ωₙ − ωₘ) − g(ωₙ + ωₘ)]/2, has derivative 2v/(1 + v²)² with respect to u at u = 0. -/
theorem odd_kernel_slope_at_zero_frequency (v : ℝ) (hv : 0 < v) (hne : 1 + (0 - v) ^ 2 ≠ 0) (hne1 : 1 + (0 + v) ^ 2 ≠ 0) :
    deriv (fun u ↦ (1 / (1 + (u - v) ^ 2) - 1 / (1 + (u + v) ^ 2)) / 2) 0 = 2 * v / (1 + v ^ 2) ^ 2 := by
  have hder : HasDerivAt (fun u ↦ (1 / (1 + (u - v) ^ 2) - 1 / (1 + (u + v) ^ 2)) / 2) _ 0 :=
    (((hasDerivAt_const _ 1).fun_div ((((hasDerivAt_id' _).sub_const v).fun_pow 2).const_add 1) (by positivity)).fun_sub ((hasDerivAt_const _ 1).fun_div ((((hasDerivAt_id' _).add_const v).fun_pow 2).const_add 1) (by positivity))).div_const 2
  rw [hder.deriv]
  ring

/-- For Bq > 0 and lg > 0 (T above T_c), the free-energy polynomial p·lg + Bq·p²/2 has zero derivative with respect to p at the formal, negative value p = −lg/Bq. -/
theorem free_energy_polynomial_stationary_point (Bq lg : ℝ) (hBq : 0 < Bq) (hlg : 0 < lg) :
    deriv (fun p ↦ p * lg + Bq * p ^ 2 / 2) ((-lg) / Bq) = 0 := by
  have hder : HasDerivAt (fun p ↦ p * lg + Bq * p ^ 2 / 2) _ ((-lg) / Bq) :=
    ((hasDerivAt_id' _).mul_const lg).fun_add ((((hasDerivAt_id' _).fun_pow 2).const_mul Bq).div_const 2)
  rw [hder.deriv]
  grind

/-- For Bq > 0 and lg > 0, the free-energy polynomial takes the value −lg²/(2·Bq) at p = −lg/Bq. -/
theorem free_energy_polynomial_value_at_stationary_point (Bq lg : ℝ) (hBq : 0 < Bq) (hlg : 0 < lg) :
    (-lg) / Bq * lg + Bq * ((-lg) / Bq) ^ 2 / 2 = (-lg ^ 2) / (2 * Bq) := by
  field_simp
  ring

/-- For positive a, b and x, the model excess y = a·x²·ln(1/(b·x)) satisfies x·dy/dx = a·x²·(2·ln(1/(b·x)) − 1). -/
theorem ratio_excess_derivative_with_respect_to_log_x (u v xs : ℝ) (hu : 0 < u) (hv : 0 < v) (hxs : 0 < xs) :
    xs * deriv (fun xs ↦ u * xs ^ 2 * log (1 / (v * xs))) xs = u * xs ^ 2 * (2 * log (1 / (v * xs)) - 1) := by
  have hder : HasDerivAt (fun xs ↦ u * xs ^ 2 * log (1 / (v * xs))) _ xs :=
    (((hasDerivAt_id' _).fun_pow 2).const_mul u).fun_mul (((hasDerivAt_const _ 1).fun_div ((hasDerivAt_id' _).const_mul v) (by positivity)).log (by positivity))
  rw [hder.deriv]
  field_simp
  ring

end PhononKernelFreeEnergyAndCorrections
